import Mathlib

/-!
# Sensitivities of the retention time of a DRAM cell

A DRAM cell stores a 1 as charge on a capacitor of constant capacitance xs. While the cell is idle, a constant leakage current xi carries positive charge away from the storage node, whose voltage just after writing is u1. For a read, the node shares its charge without loss with a floating bitline of constant capacitance xb, precharged to the voltage up. The 1 is read correctly if the bitline voltage rises by at least um. The retention time, from writing until the bitline rise available in a read has dropped to um, is then xs/xi · (u1 − up − (1 + xb/xs) · um), provided that the bracket is not negative.
-/

open Real

namespace SensitivitiesOfTheRetentionTimeOf

/-- The derivative of the retention time with respect to the least resolvable bitline signal um is −(xs + xb)/xi. -/
theorem deriv_retention_time_wrt_min_signal (xs xb xi u1 up um : ℝ) (hxs : 0 < xs) (hxb : 0 < xb) (hxi : 0 < xi) (hu1 : 0 < u1)
    (hup : 0 < up) (hum : 0 < um) :
    deriv (fun um ↦ xs / xi * (u1 - up - (1 + xb / xs) * um)) um = (-(xs + xb)) / xi := by
  have hder : HasDerivAt (fun um ↦ xs / xi * (u1 - up - (1 + xb / xs) * um)) _ um :=
    (((hasDerivAt_id' _).const_mul (1 + xb / xs)).const_sub (u1 - up)).const_mul (xs / xi)
  rw [hder.deriv]
  field_simp

/-- The derivative of the retention time with respect to the cell capacitance xs is (u1 − up − um)/xi. -/
theorem deriv_retention_time_wrt_cell_capacitance (xs xb xi u1 up um : ℝ) (hxs : 0 < xs) (hxb : 0 < xb) (hxi : 0 < xi) (hu1 : 0 < u1)
    (hup : 0 < up) (hum : 0 < um) :
    deriv (fun xs ↦ xs / xi * (u1 - up - (1 + xb / xs) * um)) xs = (u1 - up - um) / xi := by
  have hder : HasDerivAt (fun xs ↦ xs / xi * (u1 - up - (1 + xb / xs) * um)) _ xs :=
    ((hasDerivAt_id' _).div_const xi).fun_mul (((((hasDerivAt_const _ xb).fun_div (hasDerivAt_id' _) (by positivity)).const_add 1).mul_const um).const_sub (u1 - up))
  rw [hder.deriv]
  field_simp
  ring

/-- The derivative of the retention time with respect to the bitline capacitance xb is −um/xi. -/
theorem deriv_retention_time_wrt_bitline_capacitance (xs xb xi u1 up um : ℝ) (hxs : 0 < xs) (hxb : 0 < xb) (hxi : 0 < xi) (hu1 : 0 < u1)
    (hup : 0 < up) (hum : 0 < um) :
    deriv (fun xb ↦ xs / xi * (u1 - up - (1 + xb / xs) * um)) xb = (-um) / xi := by
  have hder : HasDerivAt (fun xb ↦ xs / xi * (u1 - up - (1 + xb / xs) * um)) _ xb :=
    (((((hasDerivAt_id' _).div_const xs).const_add 1).mul_const um).const_sub (u1 - up)).const_mul (xs / xi)
  rw [hder.deriv]
  field_simp

end SensitivitiesOfTheRetentionTimeOf
